import Mathlib

/-!
# Shear-lag model of a shrinking resist line: sidewall retreat and base shear stress

A long, isotropic, linearly elastic resist line, clamped to a rigid substrate and otherwise traction-free, shrinks uniformly in plane strain. Its half-width and height before shrinkage are a and hs; e0s is the free linear shrinkage, nv Poisson's ratio, Es Young's modulus and Gx = Es/(2(1+nv)) the shear modulus. The lateral coordinate x is measured from the centre plane. The shear-lag model neglects vertical stress, takes shear strain from the lateral displacement alone, makes that displacement parabolic in height, and imposes horizontal force balance and stress-free sidewalls on height averages. It gives the height-averaged lateral displacement Ux = −(1+nv)·e0s·Lx·sinh(x/Lx)/cosh(a/Lx), with shear-lag length Lx = hs·√(2/(3(1−nv))), and the base shear stress 3·Gx·Ux/hs (force per area exerted by the line on the substrate along +x). The theorems take these expressions as given. The mean inward retreat of a sidewall is −Ux at x = a.
-/

open Real

namespace ShearLagModelOfAShrinking

/-- The mean sidewall retreat, the negative of the shear-lag displacement at x = a, equals (1+nv)·e0s·Lx·tanh(a/Lx). -/
theorem mean_sidewall_retreat_eq_tanh (a hs e0s nv Lx : ℝ) (ha : 0 < a) (hhs : 0 < hs) (he0s : 0 < e0s) (hnv : 0 < nv)
    (hne : 3 * (1 - nv) ≠ 0) (hne1 : hs * √(2 / (3 * (1 - nv))) ≠ 0) (hne2 : Lx ≠ 0)
    (eLx : Lx = hs * √(2 / (3 * (1 - nv)))) :
    -((-(1 + nv)) * e0s * (hs * √(2 / (3 * (1 - nv)))) * sinh (a / (hs * √(2 / (3 * (1 - nv))))) / cosh (a / (hs * √(2 / (3 * (1 - nv)))))) = (1 + nv) * e0s * Lx * tanh (a / Lx) := by
  subst eLx
  rw [Real.tanh_eq_sinh_div_cosh]
  field_simp

/-- For the shear-lag displacement Ux at a position x > 0, the base shear stress 3·Gx·Ux/hs equals −(Es·e0s/(1−nv))·(hs/Lx)·sinh(x/Lx)/cosh(a/Lx). -/
theorem base_shear_stress_profile (x a hs Es e0s nv Gx Lx Ux : ℝ) (hx : 0 < x) (ha : 0 < a) (hhs : 0 < hs) (hEs : 0 < Es)
    (he0s : 0 < e0s) (hnv : 0 < nv) (hne : 3 * (1 - nv) ≠ 0) (hne1 : Lx ≠ 0)
    (hne2 : 1 - nv ≠ 0) (eGx : Gx = Es / (2 * (1 + nv)))
    (eLx : Lx = hs * √(2 / (3 * (1 - nv))))
    (eUx : Ux = (-(1 + nv)) * e0s * Lx * sinh (x / Lx) / cosh (a / Lx)) :
    3 * Gx * Ux / hs = (-Es) * e0s / (1 - nv) * hs / Lx * sinh (x / Lx) / cosh (a / Lx) := by
  subst eUx eLx eGx
  grind

end ShearLagModelOfAShrinking
